import Mathlib

/-!
# Derivatives of the Fermi function with respect to chemical potential and thermal energy

Independent electrons in a metal in local equilibrium occupy their states according to the Fermi function f = 1/(exp((en − mu)/th) + 1). Here en is the electron energy ε, mu is the chemical potential μ, and th is the thermal energy k_B·T, with k_B Boltzmann's constant and T the temperature. All three are taken to be positive. Each derivative is taken with respect to one of these variables while the other two are held fixed. The theorems express the derivatives of f with respect to mu and th through its energy derivative ∂f/∂en. These relations are used to linearise the Boltzmann equation in the gradients of chemical potential and temperature, a step in deriving the Wiedemann–Franz law.
-/

open Real

namespace DerivativesOfTheFermiFunctionWith

/-- The derivative of the Fermi function with respect to the chemical potential is minus its derivative with respect to the electron energy: ∂f/∂mu = −∂f/∂en. -/
theorem fermi_deriv_chemical_potential_eq_neg_deriv_energy (en mu th : ℝ) (hen : 0 < en) (hmu : 0 < mu) (hth : 0 < th) :
    deriv (fun mu ↦ 1 / (exp ((en - mu) / th) + 1)) mu = -deriv (fun en ↦ 1 / (exp ((en - mu) / th) + 1)) en := by
  have hder1 : HasDerivAt (fun mu ↦ 1 / (exp ((en - mu) / th) + 1)) _ mu :=
    (hasDerivAt_const _ 1).fun_div ((((hasDerivAt_id' _).const_sub en).div_const th).exp.add_const 1) (by positivity)
  have hder2 : HasDerivAt (fun en ↦ 1 / (exp ((en - mu) / th) + 1)) _ en :=
    (hasDerivAt_const _ 1).fun_div ((((hasDerivAt_id' _).sub_const mu).div_const th).exp.add_const 1) (by positivity)
  rw [hder1.deriv, hder2.deriv]
  ring

/-- The derivative of the Fermi function with respect to the thermal energy th = k_B·T is minus its energy derivative times (en − mu)/th: ∂f/∂th = (−∂f/∂en)·(en − mu)/th. -/
theorem fermi_deriv_thermal_energy_in_terms_of_deriv_energy (en mu th : ℝ) (hen : 0 < en) (hmu : 0 < mu) (hth : 0 < th) :
    deriv (fun th ↦ 1 / (exp ((en - mu) / th) + 1)) th = (-deriv (fun en ↦ 1 / (exp ((en - mu) / th) + 1)) en) * (en - mu) / th := by
  have hder1 : HasDerivAt (fun th ↦ 1 / (exp ((en - mu) / th) + 1)) _ th :=
    (hasDerivAt_const _ 1).fun_div (((hasDerivAt_const _ (en - mu)).fun_div (hasDerivAt_id' _) (by positivity)).exp.add_const 1) (by positivity)
  have hder2 : HasDerivAt (fun en ↦ 1 / (exp ((en - mu) / th) + 1)) _ en :=
    (hasDerivAt_const _ 1).fun_div ((((hasDerivAt_id' _).sub_const mu).div_const th).exp.add_const 1) (by positivity)
  rw [hder1.deriv, hder2.deriv]
  ring

end DerivativesOfTheFermiFunctionWith
